import Mathlib

/-!
# Current at the two edges of a metal contact on a thin semiconductor layer

A metal contact, such as Ni/Au on p-GaN, covers a thin semiconductor layer. The premises are a metal at one potential, a linear interface with uniform specific contact resistivity rho, a uniform sheet resistance R_sk under the metal, and flow along x alone. The contact has width w and length d along the current, from the front edge x = 0 to the back edge x = d. L = √(rho/R_sk) is the transfer length, and J is the total current entering at the front (not a current density). The numbers d, L, rho, w and J are positive.

The potential of the layer minus that of the metal is taken as

V(x) = J·rho·cosh((d − x)/L) / (w·L·sinh(d/L)).

Since R_sk = rho/L², Ohm's law gives the current in the layer as i(x) = −(w·L²/rho)·dV/dx. The theorems check that this profile meets the two boundary conditions on the current.
-/

open Real

namespace CurrentAtTheTwoEdgesOf

/-- For the potential profile V, the current in the layer, −(w·L²/rho)·dV/dx, equals the injected current J at the front edge x = 0. -/
theorem layer_current_at_front_edge_eq_injected_current (d L rho w J : ℝ) (hd : 0 < d) (hL : 0 < L) (hrho : 0 < rho) (hw : 0 < w) (hJ : 0 < J) :
    (-w) * L ^ 2 / rho * deriv (fun x ↦ J * rho * cosh ((d - x) / L) / (w * L * sinh (d / L))) 0 = J := by
  have hder : HasDerivAt (fun x ↦ J * rho * cosh ((d - x) / L) / (w * L * sinh (d / L))) _ 0 :=
    ((((hasDerivAt_id' _).const_sub d).div_const L).cosh.const_mul (J * rho)).div_const (w * L * sinh (d / L))
  rw [hder.deriv]
  field_simp
  ring

/-- For the potential profile V, the current in the layer, −(w·L²/rho)·dV/dx, vanishes at the back edge x = d. -/
theorem layer_current_at_back_edge_eq_zero (d L rho w J : ℝ) (hd : 0 < d) (hL : 0 < L) (hrho : 0 < rho) (hw : 0 < w) (hJ : 0 < J) :
    (-w) * L ^ 2 / rho * deriv (fun x ↦ J * rho * cosh ((d - x) / L) / (w * L * sinh (d / L))) d = 0 := by
  have hder : HasDerivAt (fun x ↦ J * rho * cosh ((d - x) / L) / (w * L * sinh (d / L))) _ d :=
    ((((hasDerivAt_id' _).const_sub d).div_const L).cosh.const_mul (J * rho)).div_const (w * L * sinh (d / L))
  rw [hder.deriv]
  norm_num

end CurrentAtTheTwoEdgesOf
